import Mathlib

/-!
# Three-foil aberration in the image of a hexagonal array

A real, sixfold-symmetric mask on a triangular lattice is imaged in scalar coherent light. Only the zero order and the six first orders ±G₀, ±G₁, ±G₂ pass. In units of the pitch, the primitive vectors are (√3/2, 1/2) and (0, 1), and Gₘ = g(cos(2πm/3), sin(2πm/3)) with g = 4π/√3. Three-foil aligned with the array gives the orders ±Gₘ the phases ±ph. The image field at (x, y) is E = b0 + 2·b1·Σₘcos(uₘ+ph), with zero-order amplitude b0, first-order amplitude b1 and uₘ = Gₘ·(x, y), written u1, u2 for m = 1, 2.

Depending on the theorem, sx, sy are a point's coordinates along the primitive vectors, a wave vector's coefficients along G₀, G₁, or the Cartesian components of an image shift d. The shifted field's phases ph − Gₘ·d are ph0, ph1, ph2.
-/

open Real

namespace ThreeFoilAberrationInTheImage

/-- At the point with coordinates sx, sy along the primitive vectors, whose x component is sx·√3/2, the phase u₀ = G₀·(x, y) equals 2π·sx. -/
theorem phase_u0_in_lattice_coordinates (sx : ℝ) :
    4 * π / √3 * (sx * √3 / 2) = 2 * π * sx := by
  field_simp
  ring

/-- At the point with coordinates sx, sy along the primitive vectors, (x, y) = (sx·√3/2, sx/2 + sy), the phase u₁ = G₁·(x, y) equals 2π·sy. -/
theorem phase_u1_in_lattice_coordinates (sx sy : ℝ) :
    4 * π / √3 * ((-(sx * √3 / 2)) / 2 + √3 * (sx / 2 + sy) / 2) = 2 * π * sy := by
  field_simp
  ring

/-- The squared length of the wave vector sx·G₀ + sy·G₁, in units of g², equals (sx + sy)² − 3·sx·sy. -/
theorem squared_length_of_reciprocal_vector (sx sy : ℝ) :
    (sx - sy / 2) ^ 2 + (√3 * sy / 2) ^ 2 = (sx + sy) ^ 2 - 3 * sx * sy := by
  field_simp
  rw [Real.sq_sqrt (by positivity)]
  ring

/-- For positive amplitudes b0 and b1, the derivative of the image field E with respect to y at fixed x is −√3·g·b1·(sin(u1 + ph) − sin(u2 + ph)). -/
theorem y_derivative_of_aberrated_field (x y ph b0 b1 g u1 u2 : ℝ) (hb0 : 0 < b0) (hb1 : 0 < b1) (eg : g = 4 * π / √3)
    (eu1 : u1 = g * ((-x) / 2 + √3 * y / 2)) (eu2 : u2 = g * ((-x) / 2 - √3 * y / 2)) :
    deriv (fun y ↦ b0 + 2 * b1 * (cos (4 * π / √3 * x + ph) + cos (4 * π / √3 * ((-x) / 2 + √3 * y / 2) + ph) + cos (4 * π / √3 * ((-x) / 2 - √3 * y / 2) + ph))) y = (-2) * b1 * (sin (u1 + ph) - sin (u2 + ph)) * g * √3 / 2 := by
  subst eu2 eu1 eg
  have hder : HasDerivAt (fun y ↦ b0 + 2 * b1 * (cos (4 * π / √3 * x + ph) + cos (4 * π / √3 * ((-x) / 2 + √3 * y / 2) + ph) + cos (4 * π / √3 * ((-x) / 2 - √3 * y / 2) + ph))) _ y :=
    (((((((((hasDerivAt_id' _).const_mul (√3)).div_const 2).const_add ((-x) / 2)).const_mul (4 * π / √3)).add_const ph).cos.const_add (cos (4 * π / √3 * x + ph))).fun_add ((((((hasDerivAt_id' _).const_mul (√3)).div_const 2).const_sub ((-x) / 2)).const_mul (4 * π / √3)).add_const ph).cos).const_mul (2 * b1)).const_add b0
  rw [hder.deriv]
  ring

/-- For any image shift d with Cartesian components sx, sy, the three phases ph − Gₘ·d add up to 3·ph, three times the three-foil phase. -/
theorem phase_sum_independent_of_image_shift (ph sx sy g ph0 ph1 ph2 : ℝ) (eg : g = 4 * π / √3) (eph0 : ph0 = ph - g * sx)
    (eph1 : ph1 = ph - g * ((-sx) / 2 + √3 * sy / 2))
    (eph2 : ph2 = ph - g * ((-sx) / 2 - √3 * sy / 2)) :
    ph0 + ph1 + ph2 = 3 * ph := by
  subst eph2 eph1 eph0 eg
  ring

end ThreeFoilAberrationInTheImage
